import Mathlib

/-!
# Delay classes of a wire in a capacitively coupled bus

An inner wire of an RC bus switches. Its delay (area between normalised source and far-end response) is tau·(1+p·q), where q is capacitance to one neighbour over capacitance to ground, and tau is the class-0 delay. Each neighbour adds 0 (same direction), 1 (quiet) or 2 (opposite) to the class p (also pp; x when continuous), with probabilities 1/4, 1/2, 1/4 for independent random data; z is the generating-function variable.

For three wires of negligible resistance, step-driven through equal resistors with the centre rising, sa and sb are the neighbours' directions (+1, 0, −1), ma and mc the amplitudes of modes (1,1,1) and (1,−2,1) at time t, and ub the centre's normalised voltage. For a ramp of rise time te, lag is the source minus a response with time constant tau.

An air gap multiplies q by gs, leaving tau fixed.
-/

open Real

namespace DelayClassesOfAWireIn

/-- The square of 1 + z + z², which counts one neighbour's three behaviours, has coefficients 1, 2, 3, 2, 1: the numbers of combinations in classes 0 to 4. -/
theorem neighbour_combinations_per_class (z : ℝ) (hz : 0 < z) :
    (1 + z + z ^ 2) ^ 2 = 1 + 2 * z + 3 * z ^ 2 + 2 * z ^ 3 + z ^ 4 := by
  ring

/-- The square of one neighbour's generating function (1 + 2z + z²)/4 has coefficients 1/16, 1/4, 3/8, 1/4, 1/16: the probabilities of classes 0 to 4. -/
theorem class_probabilities_for_random_data (z : ℝ) (hz : 0 < z) :
    ((1 + 2 * z + z ^ 2) / 4) ^ 2 = 1 / 16 + z / 4 + 3 * z ^ 2 / 8 + z ^ 3 / 4 + z ^ 4 / 16 := by
  ring

/-- With lag = tau·(1 − exp(−t/tau))/te, tau times the time derivative of the ramp response t/te − lag equals lag. -/
theorem ramp_response_rate_times_tau_eq_lag (tau t te lag : ℝ) (htau : 0 < tau) (ht : 0 < t) (hte : 0 < te)
    (elag : lag = tau * (1 - exp ((-t) / tau)) / te) :
    tau * deriv (fun t ↦ t / te - tau * (1 - exp ((-t) / tau)) / te) t = lag := by
  subst elag
  have hder : HasDerivAt (fun t ↦ t / te - tau * (1 - exp ((-t) / tau)) / te) _ t :=
    ((hasDerivAt_id' _).div_const te).fun_sub (((((hasDerivAt_id' _).fun_neg.div_const tau).exp.const_sub 1).const_mul tau).div_const te)
  rw [hder.deriv]
  field_simp

/-- Given mode amplitudes ma and mc that relax from zero to 1 − pp/3 and −pp/6 with time constants tau and (1+3q)·tau, the centre voltage ub = ma − 2·mc equals 1 minus two exponentials with these time constants and weights 1 − pp/3 and pp/3. -/
theorem centre_wire_response_from_modes (q tau t sa sb pp ma mc ub : ℝ) (hq : 0 < q) (htau : 0 < tau) (ht : 0 < t)
    (epp : pp = 2 - sa - sb) (ema : ma = (1 - pp / 3) * (1 - exp ((-t) / tau)))
    (emc : mc = (-pp) / 6 * (1 - exp ((-t) / ((1 + 3 * q) * tau)))) (eub : ub = ma - 2 * mc) :
    ub = 1 - (1 - pp / 3) * exp ((-t) / tau) - pp / 3 * exp ((-t) / ((1 + 3 * q) * tau)) := by
  subst eub emc ema epp
  ring

/-- Replacing q by gs·q reduces the delay factor 1 + p·q by the fraction (1 − gs)·p·q/(1 + p·q). -/
theorem air_gap_fractional_delay_reduction (q gs p : ℝ) (hq : 0 < q) (hgs : 0 < gs) (hne : 1 + p * q ≠ 0) :
    (1 + p * q - (1 + p * gs * q)) / (1 + p * q) = (1 - gs) * p * q / (1 + p * q) := by
  ring

/-- For positive x and q, the factor x·q/(1 + x·q) in the fractional delay reduction has derivative q/(1 + x·q)² with respect to the continuous class index x. -/
theorem reduction_factor_derivative_in_class_index (q x : ℝ) (hq : 0 < q) (hx : 0 < x) :
    deriv (fun x ↦ x * q / (1 + x * q)) x = q / (1 + x * q) ^ 2 := by
  have hder : HasDerivAt (fun x ↦ x * q / (1 + x * q)) _ x :=
    ((hasDerivAt_id' _).mul_const q).fun_div (((hasDerivAt_id' _).mul_const q).const_add 1) (by positivity)
  rw [hder.deriv]
  ring

end DelayClassesOfAWireIn
